import Mathlib

/-!
# Long-range order and the resistivity of a binary alloy

A binary alloy has equal numbers of atoms X and Y on two equivalent sublattices, α and β. An α site holds X with probability (1 + S)/2 and a β site with probability (1 − S)/2, where S is the order parameter. The site energy is D/2 on X and −D/2 on Y.

The resistivity is taken as rd·(1 − S²) + b, divided by a carrier factor that equals 1 at S = 0. Here rd is the disorder resistivity at S = 0, and b is the thermal resistivity at S = 0 at the given temperature. Two carrier factors are used: 1 − a·S² with a constant a, and 1/(1 + q·S²) with q = D²/(2ε²), where ε is the distance of the disordered alloy's Fermi energy from the mean site energy. Further, z = S², and d = rd/(rd + b) is the disorder share of the resistivity at S = 0.
-/

open Real

namespace LongRangeOrderAndTheResistivity

/-- The mean site energy on the α sublattice is S·D/2. -/
theorem mean_site_energy_on_alpha (S D : ℝ) (hS : 0 < S) (hD : 0 < D) :
    D / 2 * (1 + S) / 2 - D / 2 * (1 - S) / 2 = S * D / 2 := by
  ring

/-- The variance of the site energy on the α sublattice due to the random occupation by X and Y is (D²/4)(1 − S²). -/
theorem site_energy_variance_on_alpha (S D : ℝ) (hS : 0 < S) (hD : 0 < D) :
    (1 + S) / 2 * (D / 2 - S * D / 2) ^ 2 + (1 - S) / 2 * ((-D) / 2 - S * D / 2) ^ 2 = D ^ 2 / 4 * (1 - S ^ 2) := by
  ring

/-- With the carrier factor 1 − a·S², the resistivity at order S minus that of the disordered alloy is S²·(a·(rd + b) − rd)/(1 − a·S²). -/
theorem resistivity_change_on_ordering (S rd b a : ℝ) (hS : 0 < S) (hrd : 0 < rd) (hb : 0 < b) (ha : 0 < a)
    (hne : 1 - a * S ^ 2 ≠ 0) :
    (rd * (1 - S ^ 2) + b) / (1 - a * S ^ 2) - (rd + b) = S ^ 2 * (a * (rd + b) - rd) / (1 - a * S ^ 2) := by
  grind

/-- With the carrier factor 1 − a·z, the derivative of the resistivity with respect to z = S², at fixed rd, b and a, is (a·(rd + b) − rd)/(1 − a·z)². -/
theorem deriv_resistivity_wrt_order_squared (z rd b a : ℝ) (hz : 0 < z) (hrd : 0 < rd) (hb : 0 < b) (ha : 0 < a)
    (hne : 1 - a * z ≠ 0) (hne1 : (1 - a * z) ^ 2 ≠ 0) :
    deriv (fun z ↦ (rd * (1 - z) + b) / (1 - a * z)) z = (a * (rd + b) - rd) / (1 - a * z) ^ 2 := by
  have hder : HasDerivAt (fun z ↦ (rd * (1 - z) + b) / (1 - a * z)) _ z :=
    ((((hasDerivAt_id' _).const_sub 1).const_mul rd).add_const b).fun_div (((hasDerivAt_id' _).const_mul a).const_sub 1) hne
  rw [hder.deriv]
  ring

/-- With the carrier factor 1/(1 + q·S²), the change of resistivity on ordering, relative to the resistivity of the disordered alloy, is S²·(q − d − q·d·S²). -/
theorem relative_resistivity_change_with_full_carrier_factor (S q d : ℝ) (hS : 0 < S) (hq : 0 < q) (hd : 0 < d) :
    (1 - d * S ^ 2) * (1 + q * S ^ 2) - 1 = S ^ 2 * (q - d - q * d * S ^ 2) := by
  ring

end LongRangeOrderAndTheResistivity
